import Mathlib

/-!
# Endurance and write speed of a resistive memory cell with activated switching and failure

A resistive memory cell is written by pulses of constant voltage and temperature T. Its mean switching and failure times under stress are t_w = t₀·exp(U_s/kT) and t_F = t₀·exp(U_f/kT), with barriers U_s, U_f and Boltzmann constant k. For pulses of length t_w, the endurance is N = t_F/t_w.

Here tau is the accumulated stress time and b is t_F, so exp(−tau/b) is the probability that the cell is intact. The pulse voltage vv lowers the barriers linearly: U_s = us0 − gs·vv and U_f = uf0 − gf·vv, where us0, uf0 are the barriers extrapolated to zero voltage and gs, gf their reductions per unit voltage. Finally, ta is the common attempt time t₀, tb is t_w, and rat is U_f/U_s, so ln N = (rat − 1)·log(tb/ta).
-/

open Real

namespace EnduranceAndWriteSpeedOfA

/-- The derivative of the survival probability exp(−tau/b) with respect to the accumulated stress time equals minus that probability divided by the mean stress time to failure b. -/
theorem survival_probability_solves_rate_equation (tau b : ℝ) (htau : 0 < tau) (hb : 0 < b) :
    deriv (fun tau ↦ exp ((-tau) / b)) tau = (-exp ((-tau) / b)) / b := by
  have hder : HasDerivAt (fun tau ↦ exp ((-tau) / b)) _ tau :=
    ((hasDerivAt_id' _).fun_neg.div_const b).exp
  rw [hder.deriv]
  ring

/-- When the voltage lowers both barriers linearly and the switching barrier is nonzero, the ratio of failure barrier to switching barrier has the voltage derivative (gs·uf0 − gf·us0)/(us0 − gs·vv)². -/
theorem barrier_ratio_voltage_derivative (us0 uf0 gs gf vv : ℝ) (hus0 : 0 < us0) (huf0 : 0 < uf0) (hgs : 0 < gs) (hgf : 0 < gf)
    (hvv : 0 < vv) (hne : us0 - gs * vv ≠ 0) (hne1 : (us0 - gs * vv) ^ 2 ≠ 0) :
    deriv (fun vv ↦ (uf0 - gf * vv) / (us0 - gs * vv)) vv = (gs * uf0 - gf * us0) / (us0 - gs * vv) ^ 2 := by
  have hder : HasDerivAt (fun vv ↦ (uf0 - gf * vv) / (us0 - gs * vv)) _ vv :=
    (((hasDerivAt_id' _).const_mul gf).const_sub uf0).fun_div (((hasDerivAt_id' _).const_mul gs).const_sub us0) hne
  rw [hder.deriv]
  ring

/-- At fixed switching time and barrier ratio, the derivative of ln N = (rat − 1)·log(tb/ta) with respect to the attempt time ta, multiplied by ta, equals −(rat − 1). -/
theorem log_endurance_sensitivity_to_attempt_time (ta tb rat : ℝ) (hta : 0 < ta) (htb : 0 < tb) (hrat : 0 < rat) :
    deriv (fun ta ↦ (rat - 1) * log (tb / ta)) ta * ta = -(rat - 1) := by
  have hder : HasDerivAt (fun ta ↦ (rat - 1) * log (tb / ta)) _ ta :=
    (((hasDerivAt_const _ tb).fun_div (hasDerivAt_id' _) (by positivity)).log (by positivity)).const_mul (rat - 1)
  rw [hder.deriv]
  field_simp
  ring

/-- At fixed switching time and attempt time, the derivative of ln N = (rat − 1)·log(tb/ta) with respect to the barrier ratio equals log(tb/ta). -/
theorem log_endurance_sensitivity_to_barrier_ratio (ta tb rat : ℝ) (hta : 0 < ta) (htb : 0 < tb) (hrat : 0 < rat) :
    deriv (fun rat ↦ (rat - 1) * log (tb / ta)) rat = log (tb / ta) := by
  have hder : HasDerivAt (fun rat ↦ (rat - 1) * log (tb / ta)) _ rat :=
    ((hasDerivAt_id' _).sub_const 1).mul_const (log (tb / ta))
  rw [hder.deriv]
  ring

end EnduranceAndWriteSpeedOfA
